import Mathlib

/-!
# Heating of a diode by an inductive avalanche pulse

An inductance Ll with initial current Ii, in series with a supply voltage v·Vb, discharges into a diode at constant avalanche voltage Vb. The current falls linearly to zero in time t₀ = Ll·Ii/(Vb − v·Vb). Heat is released uniformly in a surface layer and conducts one-dimensionally in an initially isothermal slab with insulated faces, constant conductivity k and diffusivity D. In units of ℓ = √(D·t₀), xi is the depth, wo the heated layer's thickness and dl the slab's thickness. Reduced time is s = t/t₀, with Laplace variable p². The temperature rise θ is in units of q₀ℓ/k, where q₀ = Vb·Ii/A is the initial heat flux over the diode area A. The transformed response to a heat impulse is taken as [1 − sinh(p(dl−wo))·cosh(p·xi)/sinh(p·dl)]/(wo·p²) inside the layer and sinh(p·wo)·cosh(p(dl−xi))/(wo·p²·sinh(p·dl)) below it.
-/

open Real

namespace HeatingOfADiodeByAn

/-- The transformed temperature responses inside and below the heated layer have the same derivative with respect to depth at the layer's edge, xi = wo. -/
theorem transformed_gradients_match_at_source_edge (p wo dl : ℝ) (hp : 0 < p) (hwo : 0 < wo) (hdl : 0 < dl) :
    deriv (fun xi ↦ (1 - sinh (p * (dl - wo)) * cosh (p * xi) / sinh (p * dl)) / (wo * p ^ 2)) wo = deriv (fun xi ↦ sinh (p * wo) * cosh (p * (dl - xi)) / (wo * p ^ 2 * sinh (p * dl))) wo := by
  have hder1 : HasDerivAt (fun xi ↦ (1 - sinh (p * (dl - wo)) * cosh (p * xi) / sinh (p * dl)) / (wo * p ^ 2)) _ wo :=
    (((((hasDerivAt_id' _).const_mul p).cosh.const_mul (sinh (p * (dl - wo)))).div_const (sinh (p * dl))).const_sub 1).div_const (wo * p ^ 2)
  have hder2 : HasDerivAt (fun xi ↦ sinh (p * wo) * cosh (p * (dl - xi)) / (wo * p ^ 2 * sinh (p * dl))) _ wo :=
    ((((hasDerivAt_id' _).const_sub dl).const_mul p).cosh.const_mul (sinh (p * wo))).div_const (wo * p ^ 2 * sinh (p * dl))
  rw [hder1.deriv, hder2.deriv]
  ring

/-- At the surface, xi = 0, the transformed response inside the heated layer equals [1 − sinh(p(dl − wo))/sinh(p·dl)]/(wo·p²). -/
theorem transformed_response_at_surface (p wo dl : ℝ) (hp : 0 < p) (hwo : 0 < wo) (hdl : 0 < dl) :
    (1 - sinh (p * (dl - wo)) * cosh (p * 0) / sinh (p * dl)) / (wo * p ^ 2) = (1 - sinh (p * (dl - wo)) / sinh (p * dl)) / (wo * p ^ 2) := by
  norm_num

/-- The approximate surface rise of a thin, surface-heated slab, θ = (s − s²/2)/dl + dl·(1 − s)/3 + dl³/45, takes the value 1/(2·dl) + 7·dl³/90 at the time s = 1 − dl²/3. -/
theorem thin_slab_surface_rise_at_peak_time (dl : ℝ) (hdl : 0 < dl) :
    (1 - dl ^ 2 / 3 - (1 - dl ^ 2 / 3) ^ 2 / 2) / dl + dl * (1 - (1 - dl ^ 2 / 3)) / 3 + dl ^ 3 / 45 = 1 / (2 * dl) + 7 * dl ^ 3 / 90 := by
  field_simp
  ring

/-- The square of the initial power Vb·Ii, multiplied by the pulse length t₀, equals Ii³·Ll·Vb/(1 − v). -/
theorem initial_power_squared_times_pulse_length (Vb Ii Ll v : ℝ) (hVb : 0 < Vb) (hIi : 0 < Ii) (hLl : 0 < Ll) (hv : 0 < v)
    (hne : Vb - v * Vb ≠ 0) (hne1 : 1 - v ≠ 0) :
    (Vb * Ii) ^ 2 * (Ll * Ii / (Vb - v * Vb)) = Ii ^ 3 * Ll * Vb / (1 - v) := by
  field_simp

/-- The energy Vb·Ii·t₀/2 absorbed by the diode equals Ll·Ii²/(2(1 − v)), the inductor's initial energy divided by 1 − v. -/
theorem absorbed_energy_in_terms_of_supply_ratio (Vb Ii Ll v : ℝ) (hVb : 0 < Vb) (hIi : 0 < Ii) (hLl : 0 < Ll) (hv : 0 < v)
    (hne : Vb - v * Vb ≠ 0) (hne1 : 2 * (1 - v) ≠ 0) :
    Vb * Ii * (Ll * Ii / (Vb - v * Vb)) / 2 = Ll * Ii ^ 2 / (2 * (1 - v)) := by
  field_simp

end HeatingOfADiodeByAn
